import Mathlib

/-!
# Two algebraic steps in the Drautz–Pettifor Chebyshev expansion of the bond energy

The zero-temperature tight-binding bond energy of one spin orbital in an orthonormal basis is expanded in Chebyshev polynomials of the second kind Uₖ(ε), where ε = (E − a)/(2b) maps the spectrum into [−1, 1]. The coefficient σₖ is the average of Uₖ over the local density of states n(ε), with σ₀ = 1, σ₋₁ = 0. The response function χₖ is (2/π)∫√(1 − ε²)Uₖ₋₁ dε from −1 to the scaled Fermi level, with χ₀ = 0. Here g1, g2, g3 are σ₁, σ₂, σ₃, and q1, q2, q3, q4 are χ₁, χ₂, χ₃, χ₄.

For an infinite s chain with zero on-site energy, nearest-neighbour hopping −t, a = 0, b = t > 0 and Fermi level 2t cos φ, truncation at even order m gives the grand-potential error ΔΩ = t[sin((m+1)φ)/(m+1) − sin((m+3)φ)/(m+3)]/(π(m+2)).
-/

open Real

namespace TwoAlgebraicStepsInTheDrautz

/-- At truncation order 2, the sum Σ(σₖ₊₁ + σₖ₋₁)χₖ₊₁ for the signed density 2εn(ε) equals Σσₖ(χₖ₊₂ + χₖ) plus the boundary terms σ₃χ₃ − σ₂χ₄. Both sums run over k = 0, 1, 2. -/
theorem energy_weighted_sum_rearrangement_at_order_two (g1 g2 g3 q1 q2 q3 q4 : ℝ) :
    g1 * q1 + (g2 + 1) * q2 + (g3 + g1) * q3 = q2 + g1 * (q3 + q1) + g2 * (q4 + q2) + g3 * q3 - g2 * q4 := by
  ring

/-- For m > 0, the amplitudes 1/(π(m+1)(m+2)) and 1/(π(m+2)(m+3)) of the two sine terms in the chain's error ΔΩ/t add up to 2/(π(m+1)(m+3)). -/
theorem chain_grand_potential_error_amplitudes_sum (m : ℝ) (hm : 0 < m) :
    (1 / (m + 1) + 1 / (m + 3)) / (π * (m + 2)) = 2 / (π * (m + 1) * (m + 3)) := by
  field_simp
  ring

end TwoAlgebraicStepsInTheDrautz
